import Mathlib

/-!
# Stresses and strains under the sinusoidal relief of a soft stamp

A soft stamp with a shallow sinusoidal relief of wavenumber k is modelled as an isotropic, linearly elastic half space in plane strain, without body forces. The coordinate x runs across the grooves, z points outward, and the stamp fills z < 0. To first order in the slope, a constant surface stress exerts the pressure p cos(kx) and no shear traction at z = 0. With tension positive, the stress field is taken as

σ_xx = −p(1 + kz) exp(kz) cos(kx),
σ_zz = −p(1 − kz) exp(kz) cos(kx),
σ_xz = −pkz exp(kz) sin(kx).

Em is Young's modulus and v is Poisson's ratio. The symbols sxx, szz and ezz stand for σ_xx, σ_zz and the normal strain ε_zz. The theorems assume that x, k, p, Em and v are positive wherever they appear.
-/

open Real

namespace StressesAndStrainsUnderTheSinusoidal

/-- The stress field satisfies the force balance across the grooves: ∂σ_xx/∂x = −∂σ_xz/∂z. -/
theorem stress_equilibrium_along_x (x k p z : ℝ) (hx : 0 < x) (hk : 0 < k) (hp : 0 < p) :
    deriv (fun x ↦ (-p) * (1 + k * z) * exp (k * z) * cos (k * x)) x = -deriv (fun z ↦ (-p) * k * z * exp (k * z) * sin (k * x)) z := by
  have hder1 : HasDerivAt (fun x ↦ (-p) * (1 + k * z) * exp (k * z) * cos (k * x)) _ x :=
    ((hasDerivAt_id' _).const_mul k).cos.const_mul ((-p) * (1 + k * z) * exp (k * z))
  have hder2 : HasDerivAt (fun z ↦ (-p) * k * z * exp (k * z) * sin (k * x)) _ z :=
    (((hasDerivAt_id' _).const_mul ((-p) * k)).fun_mul ((hasDerivAt_id' _).const_mul k).exp).mul_const (sin (k * x))
  rw [hder1.deriv, hder2.deriv]
  ring

/-- The stress field satisfies the force balance in the z direction: ∂σ_xz/∂x = −∂σ_zz/∂z. -/
theorem stress_equilibrium_along_z (x k p z : ℝ) (hx : 0 < x) (hk : 0 < k) (hp : 0 < p) :
    deriv (fun x ↦ (-p) * k * z * exp (k * z) * sin (k * x)) x = -deriv (fun z ↦ (-p) * (1 - k * z) * exp (k * z) * cos (k * x)) z := by
  have hder1 : HasDerivAt (fun x ↦ (-p) * k * z * exp (k * z) * sin (k * x)) _ x :=
    ((hasDerivAt_id' _).const_mul k).sin.const_mul ((-p) * k * z * exp (k * z))
  have hder2 : HasDerivAt (fun z ↦ (-p) * (1 - k * z) * exp (k * z) * cos (k * x)) _ z :=
    (((((hasDerivAt_id' _).const_mul k).const_sub 1).const_mul (-p)).fun_mul ((hasDerivAt_id' _).const_mul k).exp).mul_const (cos (k * x))
  rw [hder1.deriv, hder2.deriv]
  ring

/-- At the surface z = 0, the normal stress σ_zz equals −p cos(kx). -/
theorem normal_stress_at_surface (x k p : ℝ) (hx : 0 < x) (hk : 0 < k) (hp : 0 < p) :
    (-p) * (1 - k * 0) * exp (k * 0) * cos (k * x) = (-p) * cos (k * x) := by
  norm_num

/-- At the surface z = 0, the shear stress σ_xz is zero. -/
theorem shear_stress_vanishes_at_surface (x k p : ℝ) (hx : 0 < x) (hk : 0 < k) (hp : 0 < p) :
    (-p) * k * 0 * exp (k * 0) * sin (k * x) = 0 := by
  ring

/-- Hooke's law in plane strain, applied to σ_xx and σ_zz, gives ε_zz = −[(1 + v)p/Em](1 − 2v − kz) exp(kz) cos(kx). -/
theorem strain_zz_from_plane_strain_hooke_law (x k p Em z v sxx szz ezz : ℝ) (hx : 0 < x) (hk : 0 < k) (hp : 0 < p) (hEm : 0 < Em)
    (hv : 0 < v) (esxx : sxx = (-p) * (1 + k * z) * exp (k * z) * cos (k * x))
    (eszz : szz = (-p) * (1 - k * z) * exp (k * z) * cos (k * x))
    (eezz : ezz = (1 + v) / Em * ((1 - v) * szz - v * sxx)) :
    ezz = (-(1 + v)) * p / Em * (1 - 2 * v - k * z) * exp (k * z) * cos (k * x) := by
  subst eezz eszz esxx
  ring

/-- For Poisson's ratio 1/2, Hooke's law in plane strain gives ε_zz = [3p/(2Em)] kz exp(kz) cos(kx). -/
theorem strain_zz_incompressible (x k p Em z : ℝ) (hx : 0 < x) (hk : 0 < k) (hp : 0 < p) (hEm : 0 < Em) :
    (1 + 1 / 2) / Em * ((1 - 1 / 2) * ((-p) * (1 - k * z) * exp (k * z) * cos (k * x)) - 1 / 2 * ((-p) * (1 + k * z) * exp (k * z) * cos (k * x))) = 3 * p / (2 * Em) * k * z * exp (k * z) * cos (k * x) := by
  ring

/-- For Poisson's ratio 1/2, Hooke's law in plane strain gives the normal strain across the grooves as ε_xx = −[3p/(2Em)] kz exp(kz) cos(kx). -/
theorem strain_xx_incompressible (x k p Em z : ℝ) (hx : 0 < x) (hk : 0 < k) (hp : 0 < p) (hEm : 0 < Em) :
    (1 + 1 / 2) / Em * ((1 - 1 / 2) * ((-p) * (1 + k * z) * exp (k * z) * cos (k * x)) - 1 / 2 * ((-p) * (1 - k * z) * exp (k * z) * cos (k * x))) = (-3) * p / (2 * Em) * k * z * exp (k * z) * cos (k * x) := by
  ring

/-- For Poisson's ratio 1/2, Hooke's law gives the shear component of the strain tensor as ε_xz = −[3p/(2Em)] kz exp(kz) sin(kx). -/
theorem shear_strain_incompressible (x k p Em z : ℝ) (hx : 0 < x) (hk : 0 < k) (hp : 0 < p) (hEm : 0 < Em) :
    (1 + 1 / 2) / Em * ((-p) * k * z * exp (k * z) * sin (k * x)) = (-3) * p / (2 * Em) * k * z * exp (k * z) * sin (k * x) := by
  ring

end StressesAndStrainsUnderTheSinusoidal
